import Mathlib

/-!
# Current decay in an oxide with electron trapping

A constant voltage lies across an oxide. Electrons tunnel in from the cathode, and some are captured for good in a single plane of traps. With n trapped electrons per unit area, the cathode field is F = fs − ss·n, where fs is the initial field and ss the field loss per unit of n. The injected current density follows the Fowler–Nordheim law J = As·F²·exp(−Bs/F), with As and Bs independent of the field. In terms of the fractional field loss y = ss·n/fs, the constant kk is Bs/fs.

For weak field loss and traps far from full, the current density at time t is taken as J = js/(1 + t/T0). Here js is the initial current density and T0 the time at which the current has halved.
-/

open Real

namespace CurrentDecayInAnOxideWith

/-- At n = 0, the logarithm of the Fowler–Nordheim current falls with the trapped density n at the rate ss·(2/fs + Bs/fs²). -/
theorem current_sensitivity_to_trapped_electrons (As Bs fs ss : ℝ) (hAs : 0 < As) (hBs : 0 < Bs) (hfs : 0 < fs) (hss : 0 < ss)
    (hne : fs - ss * 0 ≠ 0) :
    -deriv (fun n ↦ log (As * (fs - ss * n) ^ 2 * exp ((-Bs) / (fs - ss * n)))) 0 = ss * (2 / fs + Bs / fs ^ 2) := by
  have hder : HasDerivAt (fun n ↦ log (As * (fs - ss * n) ^ 2 * exp ((-Bs) / (fs - ss * n)))) _ 0 :=
    ((((((hasDerivAt_id' _).const_mul ss).const_sub fs).fun_pow 2).const_mul As).fun_mul ((hasDerivAt_const _ (-Bs)).fun_div (((hasDerivAt_id' _).const_mul ss).const_sub fs) (by positivity)).exp).log (by positivity)
  rw [hder.deriv]
  field_simp
  ring

/-- The logarithm of the current relative to its initial value, 2·ln(1 − y) − kk·y/(1 − y), has the slope −(kk + 2) with respect to the fractional field loss y at y = 0. -/
theorem log_current_slope_in_fractional_field_loss (kk : ℝ) (hkk : 0 < kk) :
    deriv (fun y ↦ 2 * log (1 - y) - kk * y / (1 - y)) 0 = -(kk + 2) := by
  have hder : HasDerivAt (fun y ↦ 2 * log (1 - y) - kk * y / (1 - y)) _ 0 :=
    ((((hasDerivAt_id' _).const_sub 1).log (by positivity)).const_mul 2).fun_sub (((hasDerivAt_id' _).const_mul kk).fun_div ((hasDerivAt_id' _).const_sub 1) (by positivity))
  rw [hder.deriv]
  ring

/-- For the current js/(1 + t/T0), the slope of the current against time on a log–log plot is −t/(t + T0). -/
theorem log_log_slope_of_current_decay (js t T0 : ℝ) (hjs : 0 < js) (ht : 0 < t) (hT0 : 0 < T0) :
    t * deriv (fun t ↦ log (js / (1 + t / T0))) t = (-t) / (t + T0) := by
  have hder : HasDerivAt (fun t ↦ log (js / (1 + t / T0))) _ t :=
    ((hasDerivAt_const _ js).fun_div (((hasDerivAt_id' _).div_const T0).const_add 1) (by positivity)).log (by positivity)
  rw [hder.deriv]
  field_simp
  ring

end CurrentDecayInAnOxideWith
